import Mathlib

/-!
# Couplings and one-loop flow of the half-filled extended Hubbard chain

The half-filled extended Hubbard chain has hopping t and weak interactions Us (on-site) and Vs (nearest-neighbour). The bare vertex at momentum transfer q is Us + 2Vs·cos q, and s = sin k for loop momentum k. At the Fermi points ±π/2 the first-order couplings are g₁ = g₃ = Us − 2Vs (backward, umklapp) and g₂ = Us + 2Vs (forward). With gρ = 2g₂ − g₁ and yᵢ = gᵢ/(2πt), the one-loop flow in the logarithmic scale l is taken as dy₁/dl = −y₁², dyρ/dl = y₃², dy₃/dl = yρ·y₃. Here y0 is y₁ at l = 0, aa is the square root of the conserved yρ² − y₃², and dd is an integration constant. The right- and left-moving charge densities r1 and r2 have energy density πt(r1² + r2²) + (gρ/2)·r1·r2, and y stands for yρ.
-/

open Real

namespace CouplingsAndOneLoopFlowOf

/-- At first order the charge coupling gρ = 2g₂ − g₁ equals Us + 6Vs. -/
theorem first_order_charge_coupling (Us Vs : ℝ) :
    2 * (Us + 2 * Vs) - (Us - 2 * Vs) = Us + 6 * Vs := by
  ring

/-- In the direct channel of the second-order backward vertex, the bubble factor −2(Us − 2Vs)² and the two vertex corrections, each (Us − 2Vs)(Us + 2Vs·s), add up to 4Vs(Us − 2Vs)(1 + s). -/
theorem backward_direct_channel_factor (s Us Vs : ℝ) :
    (Us - 2 * Vs) * ((-2) * (Us - 2 * Vs) + 2 * (Us + 2 * Vs * s)) = 4 * Vs * (Us - 2 * Vs) * (1 + s) := by
  ring

/-- For y0 > 0 and l > 0, the backward coupling y₁ = y0/(1 + y0·l) satisfies the spin flow equation dy₁/dl = −y₁². -/
theorem repulsive_backward_coupling_solves_spin_flow (l y0 : ℝ) (hl : 0 < l) (hy0 : 0 < y0) :
    deriv (fun l ↦ y0 / (1 + y0 * l)) l = -(y0 / (1 + y0 * l)) ^ 2 := by
  have hder : HasDerivAt (fun l ↦ y0 / (1 + y0 * l)) _ l :=
    (hasDerivAt_const _ y0).fun_div (((hasDerivAt_id' _).const_mul y0).const_add 1) (by positivity)
  rw [hder.deriv]
  field_simp
  ring

/-- For positive aa, dd and l, the umklapp coupling y₃ = aa/sinh(aa·l + dd) satisfies dy₃/dl = yρ·y₃ with yρ = −aa·coth(aa·l + dd). -/
theorem inverse_sinh_solves_umklapp_flow (l aa dd : ℝ) (hl : 0 < l) (haa : 0 < aa) (hdd : 0 < dd) :
    deriv (fun l ↦ aa / sinh (aa * l + dd)) l = (-aa) * cosh (aa * l + dd) / sinh (aa * l + dd) * (aa / sinh (aa * l + dd)) := by
  have hder : HasDerivAt (fun l ↦ aa / sinh (aa * l + dd)) _ l :=
    (hasDerivAt_const _ aa).fun_div (((hasDerivAt_id' _).const_mul aa).add_const dd).sinh (by positivity)
  rw [hder.deriv]
  ring

/-- In units of t, the charge energy density is a sum of squares of the total density r1 + r2 and the difference r1 − r2, with coefficients (π/4)(2 + y) and (π/4)(2 − y) respectively. -/
theorem charge_energy_diagonal_in_sum_and_difference (y r1 r2 : ℝ) :
    π * (r1 ^ 2 + r2 ^ 2) + 2 * π * y / 2 * r1 * r2 = π / 4 * ((2 + y) * (r1 + r2) ^ 2 + (2 - y) * (r1 - r2) ^ 2) := by
  ring

/-- For y0 > 0 and l > 0, the derivative of ln(1 + y0·l) with respect to l is the running backward coupling y₁ = y0/(1 + y0·l). -/
theorem log_is_antiderivative_of_backward_coupling (l y0 : ℝ) (hl : 0 < l) (hy0 : 0 < y0) :
    deriv (fun l ↦ log (1 + y0 * l)) l = y0 / (1 + y0 * l) := by
  have hder : HasDerivAt (fun l ↦ log (1 + y0 * l)) _ l :=
    (((hasDerivAt_id' _).const_mul y0).const_add 1).log (by positivity)
  rw [hder.deriv]
  ring

end CouplingsAndOneLoopFlowOf
